import Mathlib

/-!
# Electrostatic force on a grounded mass between two plates

A grounded conducting mass moves along one axis between two fixed plates. The fields in the two gaps are uniform, without fringing, and electrostatics holds at each instant. The displacement x from the centre is positive towards plate 1, so the gaps are gap − x and gap + x, where gap is the width of each when the mass is centred. Each has overlap area area and permittivity eps. The plate voltages are V1 and V2, or bias + v and bias − v when driven about a common bias. At fixed voltages, the electrostatic force along x is the derivative of the stored energy with respect to x.

In dimensionless form, u = v/bias and xi = x/gap. The symbol ratio is the electrostatic acceleration of the mass divided by its value at x = 0 and v = bias.
-/

open Real

namespace ElectrostaticForceOnAGroundedMass

/-- At fixed voltage V1, the energy delivered by the source per unit displacement, minus the derivative of the energy stored in gap 1 with respect to displacement, equals the attraction eps·area·V1²/(2(gap − x)²) of plate 1. -/
theorem plate_force_from_energy_balance_at_fixed_voltage (eps area gap x V1 : ℝ) (heps : 0 < eps) (harea : 0 < area) (hgap : 0 < gap) (hx : 0 < x)
    (hV1 : 0 < V1) (hne : gap - x ≠ 0) (hne1 : 2 * (gap - x) ^ 2 ≠ 0) :
    V1 * deriv (fun x ↦ eps * area / (gap - x) * V1) x - deriv (fun x ↦ eps * area / (gap - x) * V1 ^ 2 / 2) x = eps * area * V1 ^ 2 / (2 * (gap - x) ^ 2) := by
  have hder1 : HasDerivAt (fun x ↦ eps * area / (gap - x) * V1) _ x :=
    ((hasDerivAt_const _ (eps * area)).fun_div ((hasDerivAt_id' _).const_sub gap) hne).mul_const V1
  have hder2 : HasDerivAt (fun x ↦ eps * area / (gap - x) * V1 ^ 2 / 2) _ x :=
    (((hasDerivAt_const _ (eps * area)).fun_div ((hasDerivAt_id' _).const_sub gap) hne).mul_const (V1 ^ 2)).div_const 2
  rw [hder1.deriv, hder2.deriv]
  field_simp
  ring

/-- At fixed plate voltages, the derivative of the total stored energy with respect to the displacement equals the attraction of plate 1 minus that of plate 2. -/
theorem stored_energy_derivative_eq_difference_of_plate_attractions (eps area gap x V1 V2 : ℝ) (heps : 0 < eps) (harea : 0 < area) (hgap : 0 < gap)
    (hx : 0 < x) (hV1 : 0 < V1) (hV2 : 0 < V2) (hne : gap - x ≠ 0) (hne1 : (gap - x) ^ 2 ≠ 0) :
    deriv (fun x ↦ eps * area / (gap - x) * V1 ^ 2 / 2 + eps * area / (gap + x) * V2 ^ 2 / 2) x = eps * area / 2 * (V1 ^ 2 / (gap - x) ^ 2 - V2 ^ 2 / (gap + x) ^ 2) := by
  have hder : HasDerivAt (fun x ↦ eps * area / (gap - x) * V1 ^ 2 / 2 + eps * area / (gap + x) * V2 ^ 2 / 2) _ x :=
    ((((hasDerivAt_const _ (eps * area)).fun_div ((hasDerivAt_id' _).const_sub gap) hne).mul_const (V1 ^ 2)).div_const 2).fun_add ((((hasDerivAt_const _ (eps * area)).fun_div ((hasDerivAt_id' _).const_add gap) (by positivity)).mul_const (V2 ^ 2)).div_const 2)
  rw [hder.deriv]
  ring

/-- With the plates at bias + v and bias − v, the derivative of the total stored energy with respect to the displacement, taken at the centre, is 2·eps·area·bias·v/gap². -/
theorem stored_energy_derivative_at_centre_is_linear_in_v (eps area gap bias v : ℝ) (heps : 0 < eps) (harea : 0 < area) (hgap : 0 < gap)
    (hbias : 0 < bias) (hv : 0 < v) (hne : gap - 0 ≠ 0) (hne1 : gap + 0 ≠ 0) :
    deriv (fun x ↦ eps * area / (gap - x) * (bias + v) ^ 2 / 2 + eps * area / (gap + x) * (bias - v) ^ 2 / 2) 0 = 2 * eps * area * bias * v / gap ^ 2 := by
  have hder : HasDerivAt (fun x ↦ eps * area / (gap - x) * (bias + v) ^ 2 / 2 + eps * area / (gap + x) * (bias - v) ^ 2 / 2) _ 0 :=
    ((((hasDerivAt_const _ (eps * area)).fun_div ((hasDerivAt_id' _).const_sub gap) (by positivity)).mul_const ((bias + v) ^ 2)).div_const 2).fun_add ((((hasDerivAt_const _ (eps * area)).fun_div ((hasDerivAt_id' _).const_add gap) (by positivity)).mul_const ((bias - v) ^ 2)).div_const 2)
  rw [hder.deriv]
  ring

/-- The acceleration ratio, given as one quarter of the difference between the plate terms (1 + u)²/(1 − xi)² and (1 − u)²/(1 + xi)², equals (u + xi)(1 + u·xi)/(1 − xi²)². -/
theorem acceleration_ratio_in_factored_form (u xi ratio : ℝ) (hu : 0 < u) (hxi : 0 < xi) (hne : (1 - xi) ^ 2 ≠ 0)
    (hne1 : (1 - xi ^ 2) ^ 2 ≠ 0)
    (eratio : ratio = ((1 + u) ^ 2 / (1 - xi) ^ 2 - (1 - u) ^ 2 / (1 + xi) ^ 2) / 4) :
    ratio = (u + xi) * (1 + u * xi) / (1 - xi ^ 2) ^ 2 := by
  subst eratio
  grind

end ElectrostaticForceOnAGroundedMass
